import Mathlib

/-!
# Capture and emission of interstitials by a lattice trap

Non-interacting interstitials diffuse in a crystal and are captured by an immobile defect, in a steady state. In the continuum picture the defect is an absorbing sphere of radius b, rho is the distance from its centre, Ds the diffusion coefficient and cf the concentration far away.

In the lattice picture interstitials hop between nearest neighbours on a simple cubic lattice. Here w is the total hop rate of one interstitial, pf the mean number per site far away, and ef the total rate of emission jumps from a defect that occupies one site. The number g is the value at the origin of the lattice Green function G, which tends to zero far away and satisfies G(x) − (average of G over the six neighbours of x) = 1 at the origin and 0 elsewhere. On the six neighbours of the origin, G equals g − 1.
-/

open Real

namespace CaptureAndEmissionOfInterstitialsBy

/-- For the concentration profile cf·(1 − b/rho), the inward diffusive flow through a sphere of radius rho is 4π·b·Ds·cf, whatever the value of rho. -/
theorem inward_flow_through_sphere_eq (rho b cf Ds : ℝ) (hrho : 0 < rho) (hb : 0 < b) (hcf : 0 < cf) (hDs : 0 < Ds) :
    4 * π * rho ^ 2 * Ds * deriv (fun rho ↦ cf * (1 - b / rho)) rho = 4 * π * b * Ds * cf := by
  have hder : HasDerivAt (fun rho ↦ cf * (1 - b / rho)) _ rho :=
    (((hasDerivAt_const _ b).fun_div (hasDerivAt_id' _) (by positivity)).const_sub 1).const_mul cf
  rw [hder.deriv]
  field_simp
  ring

/-- If interstitials are captured on reaching any of the six neighbours of the defect site, the capture rate divided by w·pf is 5 − (6(g − 1) − g)/(g − 1). This expression equals 1/(g − 1). -/
theorem shell_capture_factor_eq (g : ℝ) (hg : 0 < g) (hne : g - 1 ≠ 0) :
    5 - (6 * (g - 1) - g) / (g - 1) = 1 / (g - 1) := by
  field_simp
  ring

/-- Let J = (w·pf − ef)/g, and let each neighbour of the defect site have the mean occupation pf − (J/w)·(g − 1). Then the rate of arrivals at the defect minus the rate of emission jumps equals J. -/
theorem arrivals_sub_emissions_eq_net_capture_rate (w g pf ef : ℝ) (hw : 0 < w) (hg : 0 < g) (hpf : 0 < pf) (hef : 0 < ef) :
    w * (pf - (w * pf - ef) / (g * w) * (g - 1)) - ef = (w * pf - ef) / g := by
  field_simp
  ring

end CaptureAndEmissionOfInterstitialsBy
